import Mathlib

/-!
# Precursor uptake in a closed atomic layer deposition chamber

A chamber of fixed gas volume V and constant temperature is filled with a precursor gas and closed at time t = 0, when all reactive surface sites are free. The gas stays well mixed and does not react in the gas phase. Uptake is irreversible: one molecule consumes one site, and a molecule striking the surface reacts with probability β(1 − th), where th is the coverage, the fraction of sites that have reacted. Reaction products occupy no sites.

The symbol r is the initial number of gaseous precursor molecules per reactive site. The dimensionless time is s = Aβvt/(4V), with A the total reactive area and v the mean molecular speed. In these terms the rate equation is d(th)/ds = (r − th)(1 − th). The symbol x is a value of the coverage, used as integration variable when this equation is separated.
-/

open Real

namespace PrecursorUptakeInAClosedAtomic

/-- For r ≠ 1, the integrand 1/((r − x)(1 − x)) of the separated rate equation splits into the difference of 1/(1 − x) and 1/(r − x), divided by r − 1. -/
theorem partial_fractions_of_separated_rate_equation (r x : ℝ) (hr : 0 < r) (hx : 0 < x) (hne : (r - x) * (1 - x) ≠ 0) (hne1 : r - 1 ≠ 0)
    (hne2 : 1 - x ≠ 0) (hne3 : r - x ≠ 0) :
    1 / ((r - x) * (1 - x)) = (1 / (1 - x) - 1 / (r - x)) / (r - 1) := by
  field_simp
  ring

/-- The coverage th = r(E − 1)/(rE − 1), with E = exp((r − 1)s), satisfies the rate equation d(th)/ds = (r − th)(1 − th) wherever its denominator is nonzero. -/
theorem coverage_satisfies_rate_equation (r s th : ℝ) (hr : 0 < r) (hs : 0 < s) (hne : r * exp ((r - 1) * s) - 1 ≠ 0)
    (eth : th = r * (exp ((r - 1) * s) - 1) / (r * exp ((r - 1) * s) - 1)) :
    deriv (fun s ↦ r * (exp ((r - 1) * s) - 1) / (r * exp ((r - 1) * s) - 1)) s = (r - th) * (1 - th) := by
  subst eth
  have hder : HasDerivAt (fun s ↦ r * (exp ((r - 1) * s) - 1) / (r * exp ((r - 1) * s) - 1)) _ s :=
    ((((hasDerivAt_id' _).const_mul (r - 1)).exp.sub_const 1).const_mul r).fun_div ((((hasDerivAt_id' _).const_mul (r - 1)).exp.const_mul r).sub_const 1) hne
  rw [hder.deriv]
  field_simp
  ring

/-- For r ≠ 1, the coverage formula r(E − 1)/(rE − 1), with E = exp((r − 1)s), gives zero coverage at s = 0. -/
theorem coverage_zero_at_closing (r : ℝ) (hr : 0 < r) (hne : r * exp ((r - 1) * 0) - 1 ≠ 0) :
    r * (exp ((r - 1) * 0) - 1) / (r * exp ((r - 1) * 0) - 1) = 0 := by
  norm_num

/-- The coverage s/(1 + s) satisfies the rate equation for equal numbers of molecules and sites (r = 1): its derivative with respect to s is the square of the free fraction of sites. -/
theorem equal_numbers_coverage_satisfies_rate_equation (s : ℝ) (hs : 0 < s) :
    deriv (fun s ↦ s / (1 + s)) s = (1 - s / (1 + s)) ^ 2 := by
  have hder : HasDerivAt (fun s ↦ s / (1 + s)) _ s :=
    (hasDerivAt_id' _).fun_div ((hasDerivAt_id' _).const_add 1) (by positivity)
  rw [hder.deriv]
  field_simp
  ring

end PrecursorUptakeInAClosedAtomic
